import Mathlib

/-!
# Elastic misfit energy and stress in coherent niobium hydride

Hydrogen expands niobium equally in all directions, in proportion to its concentration. Solution and hydride share one coherent lattice and have the same isotropic, linear elastic constants: bulk modulus Km, shear modulus Gm and Poisson ratio nu. Knu is the bulk modulus expressed by Gm and nu.

d is the local stress-free expansion strain relative to that at the mean composition. st is the total normal strain along one axis, measured from the stress-free state at the mean composition; the other total strain components are zero.

ca1 and cb1 are the numbers of H atoms per Nb atom in solution and hydride, and w is the fraction of all Nb atoms that lie in the hydride.

A sphere of radius Rs with misfit strain mm sits in an unbounded matrix. The radial displacement at distance r from its centre is asph·r inside and asph·Rs³/r² outside.
-/

open Real

namespace ElasticMisfitEnergyAndStressIn

/-- The derivative of the elastic energy density with respect to the total strain st, at fixed misfit strain d, is (Km + 4Gm/3)·st − 3·Km·d. -/
theorem deriv_elastic_energy_density_wrt_total_strain (Km Gm d st : ℝ) (hKm : 0 < Km) (hGm : 0 < Gm) (hd : 0 < d) (hst : 0 < st) :
    deriv (fun st ↦ (Km - 2 * Gm / 3) / 2 * (st - 3 * d) ^ 2 + Gm * ((st - d) ^ 2 + 2 * d ^ 2)) st = (Km + 4 * Gm / 3) * st - 3 * Km * d := by
  have hder : HasDerivAt (fun st ↦ (Km - 2 * Gm / 3) / 2 * (st - 3 * d) ^ 2 + Gm * ((st - d) ^ 2 + 2 * d ^ 2)) _ st :=
    ((((hasDerivAt_id' _).sub_const (3 * d)).fun_pow 2).const_mul ((Km - 2 * Gm / 3) / 2)).fun_add (((((hasDerivAt_id' _).sub_const d).fun_pow 2).add_const (2 * d ^ 2)).const_mul Gm)
  rw [hder.deriv]
  ring

/-- At the total strain 3·Km·d/(Km + 4Gm/3), the elastic energy density is 18·Km·Gm/(3Km + 4Gm) times the square of the misfit strain d. -/
theorem elastic_energy_density_at_given_strain (Km Gm d : ℝ) (hKm : 0 < Km) (hGm : 0 < Gm) (hd : 0 < d) :
    (Km - 2 * Gm / 3) / 2 * (3 * Km * d / (Km + 4 * Gm / 3) - 3 * d) ^ 2 + Gm * ((3 * Km * d / (Km + 4 * Gm / 3) - d) ^ 2 + 2 * d ^ 2) = 18 * Km * Gm / (3 * Km + 4 * Gm) * d ^ 2 := by
  field_simp
  ring

/-- With the bulk modulus expressed by the shear modulus and the Poisson ratio, the coefficient 18·Knu·Gm/(3Knu + 4Gm) equals 2·Gm·(1 + nu)/(1 − nu). -/
theorem energy_coefficient_from_shear_modulus_and_poisson_ratio (Gm nu Knu : ℝ) (hGm : 0 < Gm) (hnu : 0 < nu) (hne : 3 * (1 - 2 * nu) ≠ 0)
    (hne1 : 3 * Knu + 4 * Gm ≠ 0) (hne2 : 1 - nu ≠ 0)
    (eKnu : Knu = 2 * Gm * (1 + nu) / (3 * (1 - 2 * nu))) :
    18 * Knu * Gm / (3 * Knu + 4 * Gm) = 2 * Gm * (1 + nu) / (1 - nu) := by
  subst eKnu
  grind

/-- For a two-phase mixture with a fraction w of the Nb atoms in the hydride and 1 − w in the solution, the variance of the composition is w(1 − w) times the square of the composition difference. -/
theorem two_phase_composition_variance (ca1 cb1 w : ℝ) (hca1 : 0 < ca1) (hcb1 : 0 < cb1) (hw : 0 < w) :
    (1 - w) * ca1 ^ 2 + w * cb1 ^ 2 - ((1 - w) * ca1 + w * cb1) ^ 2 = w * (1 - w) * (cb1 - ca1) ^ 2 := by
  ring

/-- For asph = 3·Km·mm/(3Km + 4Gm), the radial stress in the sphere equals the radial stress in the matrix at the sphere's surface. -/
theorem radial_stress_continuous_at_sphere_surface (Km Gm mm Rs asph : ℝ) (hKm : 0 < Km) (hGm : 0 < Gm) (hmm : 0 < mm) (hRs : 0 < Rs)
    (easph : asph = 3 * Km * mm / (3 * Km + 4 * Gm)) :
    3 * Km * (asph - mm) = 2 * Gm * deriv (fun r ↦ 3 * Km * mm / (3 * Km + 4 * Gm) * Rs ^ 3 / r ^ 2) Rs := by
  subst easph
  have hder : HasDerivAt (fun r ↦ 3 * Km * mm / (3 * Km + 4 * Gm) * Rs ^ 3 / r ^ 2) _ Rs :=
    (hasDerivAt_const _ (3 * Km * mm / (3 * Km + 4 * Gm) * Rs ^ 3)).fun_div ((hasDerivAt_id' _).fun_pow 2) (by positivity)
  rw [hder.deriv]
  field_simp
  ring

end ElasticMisfitEnergyAndStressIn
